import Mathlib

/-!
# Velocity and density profiles of an ambipolar plasma slab with friction and ion inertia

A steady, unmagnetized, quasi-neutral plasma slab, symmetric about x = 0, contains isothermal electrons (mass m, temperature Tₑ, inertia dropped) and singly charged positive ions (mass M, temperature Tᵢ, inertia kept). They share density n and velocity u and are lost only at the walls. The ionization frequency ν_iz and the electron and ion friction frequencies ν and νᵢ (ionization included) are uniform and positive.

Define c_s = √(k_B(Tₑ+Tᵢ)/M) and ν_a = νᵢ+(m/M)ν. In the theorems, w = u/c_s is the scaled velocity and b = √(ν_a/ν_iz).

With scaled position ξ = ν_a·x/c_s, the particle balance d(nu)/dx = ν_iz·n and the summed force balances give dξ/dw = b²(1−w²)/(1+b²w²). The profiles, valid for 0 ≤ w ≤ 1, are

ξ(w) = (b+1/b)·arctan(bw) − w,
ln(n/n₀) = −((1+b²)/(2b²))·ln(1+b²w²),

where n₀ is the midplane density. All derivatives in the theorems are with respect to w.
-/

open Real

namespace VelocityAndDensityProfilesOfAn

/-- For b > 0 and w > 0, the scaled position ξ(w) = (b + 1/b)·arctan(bw) − w satisfies dξ/dw = b²(1 − w²)/(1 + b²w²). -/
theorem position_profile_solves_slab_equation (b w : ℝ) (hb : 0 < b) (hw : 0 < w) :
    deriv (fun w ↦ (b + 1 / b) * arctan (b * w) - w) w = b ^ 2 * (1 - w ^ 2) / (1 + b ^ 2 * w ^ 2) := by
  have hder : HasDerivAt (fun w ↦ (b + 1 / b) * arctan (b * w) - w) _ w :=
    (((hasDerivAt_id' _).const_mul b).arctan.const_mul (b + 1 / b)).fun_sub (hasDerivAt_id' _)
  rw [hder.deriv]
  field_simp
  ring

/-- For b > 0 and w > 0, the derivative of the scaled position ξ(w) with respect to the scaled velocity w equals (1 + b²)/(1 + b²w²) − 1. -/
theorem position_profile_derivative_split_form (b w : ℝ) (hb : 0 < b) (hw : 0 < w) :
    deriv (fun w ↦ (b + 1 / b) * arctan (b * w) - w) w = (1 + b ^ 2) / (1 + b ^ 2 * w ^ 2) - 1 := by
  have hder : HasDerivAt (fun w ↦ (b + 1 / b) * arctan (b * w) - w) _ w :=
    (((hasDerivAt_id' _).const_mul b).arctan.const_mul (b + 1 / b)).fun_sub (hasDerivAt_id' _)
  rw [hder.deriv]
  field_simp
  ring

/-- For b > 0 and w > 0, the profiles ln(n/n₀) and ξ(w) satisfy 1 + w·d ln(n/n₀)/dw = (dξ/dw)/b², which is the particle balance written with w as the variable. -/
theorem density_and_position_profiles_satisfy_particle_balance (b w : ℝ) (hb : 0 < b) (hw : 0 < w) :
    1 + w * deriv (fun w ↦ (-(1 + b ^ 2)) / (2 * b ^ 2) * log (1 + b ^ 2 * w ^ 2)) w = deriv (fun w ↦ (b + 1 / b) * arctan (b * w) - w) w / b ^ 2 := by
  have hder1 : HasDerivAt (fun w ↦ (-(1 + b ^ 2)) / (2 * b ^ 2) * log (1 + b ^ 2 * w ^ 2)) _ w :=
    (((((hasDerivAt_id' _).fun_pow 2).const_mul (b ^ 2)).const_add 1).log (by positivity)).const_mul ((-(1 + b ^ 2)) / (2 * b ^ 2))
  have hder2 : HasDerivAt (fun w ↦ (b + 1 / b) * arctan (b * w) - w) _ w :=
    (((hasDerivAt_id' _).const_mul b).arctan.const_mul (b + 1 / b)).fun_sub (hasDerivAt_id' _)
  rw [hder1.deriv, hder2.deriv]
  field_simp
  ring

end VelocityAndDensityProfilesOfAn
